import Mathlib

/-!
# Continuum solvent shifts of absorption and emission, and the Stokes shift

A solute with rigid dipole μ sits in a spherical cavity in a linear dielectric. Vectors have x and z components: μ is (gx, gz) in the ground state and (ex, ez) in the excited state. The reaction field per unit dipole is fz for the static permittivity and fi for the optical one. Solvent electrons follow the solute, while solvent orientations, described by the slow field Q = (Qx, Qz), stay fixed during a transition. Each state's free energy, relative to its vacuum energy, is taken as

G = |Q|²/(2(fz − fi)) − Q·μ − fi·|μ|²/2 − fi·D/2,

where −fi·D/2 is the dispersion energy, with D = Dg (ground) or De (excited). The absorption and emission shifts from vacuum, gapA and gapE, are G(excited) − G(ground) at Q = (fz − fi)(gx, gz) and Q = (fz − fi)(ex, ez), respectively. We assume fz, fi, Dg, De > 0 and fz ≠ fi.
-/

open Real

namespace ContinuumSolventShiftsOfAbsorptionAnd

/-- For any Qz, the derivative of the ground-state free energy with respect to Qx vanishes at Qx = (fz − fi)·gx. -/
theorem ground_free_energy_stationary_in_slow_field_x (fz fi Dg gx gz Qz : ℝ) (hfz : 0 < fz) (hfi : 0 < fi) (hDg : 0 < Dg)
    (hne : 2 * (fz - fi) ≠ 0) :
    deriv (fun Qx ↦ (Qx ^ 2 + Qz ^ 2) / (2 * (fz - fi)) - Qx * gx - Qz * gz - fi * (gx ^ 2 + gz ^ 2) / 2 - fi * Dg / 2) ((fz - fi) * gx) = 0 := by
  have hder : HasDerivAt (fun Qx ↦ (Qx ^ 2 + Qz ^ 2) / (2 * (fz - fi)) - Qx * gx - Qz * gz - fi * (gx ^ 2 + gz ^ 2) / 2 - fi * Dg / 2) _ ((fz - fi) * gx) :=
    (((((((hasDerivAt_id' _).fun_pow 2).add_const (Qz ^ 2)).div_const (2 * (fz - fi))).fun_sub ((hasDerivAt_id' _).mul_const gx)).sub_const (Qz * gz)).sub_const (fi * (gx ^ 2 + gz ^ 2) / 2)).sub_const (fi * Dg / 2)
  rw [hder.deriv]
  grind

/-- At the slow field Q = (fz − fi)(gx, gz), the ground-state free energy equals the static polarization energy −fz·(gx² + gz²)/2 plus the dispersion energy −fi·Dg/2. -/
theorem relaxed_ground_state_free_energy (fz fi Dg gx gz : ℝ) (hfz : 0 < fz) (hfi : 0 < fi) (hDg : 0 < Dg)
    (hne : 2 * (fz - fi) ≠ 0) :
    (((fz - fi) * gx) ^ 2 + ((fz - fi) * gz) ^ 2) / (2 * (fz - fi)) - (fz - fi) * gx * gx - (fz - fi) * gz * gz - fi * (gx ^ 2 + gz ^ 2) / 2 - fi * Dg / 2 = (-fz) * (gx ^ 2 + gz ^ 2) / 2 - fi * Dg / 2 := by
  field_simp
  ring

/-- With ground and excited dipoles μg = (gx, gz) and μe = (ex, ez), the continuum shift of the absorption is the sum of the orientational term −(fz − fi) μg·(μe − μg), the electronic term −fi·(|μe|² − |μg|²)/2 and the dispersion term −fi·(De − Dg)/2. -/
theorem continuum_absorption_shift (fz fi Dg De gx gz ex ez gapA : ℝ) (hfz : 0 < fz) (hfi : 0 < fi) (hDg : 0 < Dg)
    (hDe : 0 < De) (hne : 2 * (fz - fi) ≠ 0)
    (egapA : gapA = (((fz - fi) * gx) ^ 2 + ((fz - fi) * gz) ^ 2) / (2 * (fz - fi)) - (fz - fi) * gx * ex - (fz - fi) * gz * ez - fi * (ex ^ 2 + ez ^ 2) / 2 - fi * De / 2 - ((((fz - fi) * gx) ^ 2 + ((fz - fi) * gz) ^ 2) / (2 * (fz - fi)) - (fz - fi) * gx * gx - (fz - fi) * gz * gz - fi * (gx ^ 2 + gz ^ 2) / 2 - fi * Dg / 2)) :
    gapA = (-(fz - fi)) * (gx * (ex - gx) + gz * (ez - gz)) - fi * (ex ^ 2 + ez ^ 2 - gx ^ 2 - gz ^ 2) / 2 - fi * (De - Dg) / 2 := by
  subst egapA
  ring

/-- With ground and excited dipoles μg = (gx, gz) and μe = (ex, ez), the continuum shift of the emission is the sum of the orientational term −(fz − fi) μe·(μe − μg), the electronic term −fi·(|μe|² − |μg|²)/2 and the dispersion term −fi·(De − Dg)/2. -/
theorem continuum_emission_shift (fz fi Dg De gx gz ex ez gapE : ℝ) (hfz : 0 < fz) (hfi : 0 < fi) (hDg : 0 < Dg)
    (hDe : 0 < De) (hne : 2 * (fz - fi) ≠ 0)
    (egapE : gapE = (((fz - fi) * ex) ^ 2 + ((fz - fi) * ez) ^ 2) / (2 * (fz - fi)) - (fz - fi) * ex * ex - (fz - fi) * ez * ez - fi * (ex ^ 2 + ez ^ 2) / 2 - fi * De / 2 - ((((fz - fi) * ex) ^ 2 + ((fz - fi) * ez) ^ 2) / (2 * (fz - fi)) - (fz - fi) * ex * gx - (fz - fi) * ez * gz - fi * (gx ^ 2 + gz ^ 2) / 2 - fi * Dg / 2)) :
    gapE = (-(fz - fi)) * (ex * (ex - gx) + ez * (ez - gz)) - fi * (ex ^ 2 + ez ^ 2 - gx ^ 2 - gz ^ 2) / 2 - fi * (De - Dg) / 2 := by
  subst egapE
  ring

/-- The continuum part of the Stokes shift, gapA − gapE, equals (fz − fi) times the squared magnitude of the difference between the excited-state and ground-state dipole vectors. -/
theorem continuum_stokes_shift_proportional_to_squared_dipole_change (fz fi Dg De gx gz ex ez gapA gapE : ℝ) (hfz : 0 < fz) (hfi : 0 < fi) (hDg : 0 < Dg)
    (hDe : 0 < De) (hne : 2 * (fz - fi) ≠ 0)
    (egapA : gapA = (((fz - fi) * gx) ^ 2 + ((fz - fi) * gz) ^ 2) / (2 * (fz - fi)) - (fz - fi) * gx * ex - (fz - fi) * gz * ez - fi * (ex ^ 2 + ez ^ 2) / 2 - fi * De / 2 - ((((fz - fi) * gx) ^ 2 + ((fz - fi) * gz) ^ 2) / (2 * (fz - fi)) - (fz - fi) * gx * gx - (fz - fi) * gz * gz - fi * (gx ^ 2 + gz ^ 2) / 2 - fi * Dg / 2))
    (egapE : gapE = (((fz - fi) * ex) ^ 2 + ((fz - fi) * ez) ^ 2) / (2 * (fz - fi)) - (fz - fi) * ex * ex - (fz - fi) * ez * ez - fi * (ex ^ 2 + ez ^ 2) / 2 - fi * De / 2 - ((((fz - fi) * ex) ^ 2 + ((fz - fi) * ez) ^ 2) / (2 * (fz - fi)) - (fz - fi) * ex * gx - (fz - fi) * ez * gz - fi * (gx ^ 2 + gz ^ 2) / 2 - fi * Dg / 2)) :
    gapA - gapE = (fz - fi) * ((ex - gx) ^ 2 + (ez - gz) ^ 2) := by
  subst egapE egapA
  ring

end ContinuumSolventShiftsOfAbsorptionAnd
